import Mathlib

/-!
# Hole capture and emission by a donor trap in a Ge pMOSFET

A donor trap in the gate oxide exchanges holes only with the channel next to it. It is neutral before hole capture and positive after it. A valence state of energy E holds an electron with the Fermi–Dirac probability Fo. Hole capture has the rate w_c·(1 − Fo) and hole emission the rate w_e·Fo, where w_c and w_e do not depend on Fo. Energies are divided by kT, with T the lattice temperature: xe is E/kT, xt is E_t/kT, where E_t is the energy of the neutral trap minus that of the positive trap, and xf is the Fermi level over kT, under bias the hole quasi-Fermi level of the channel at the trap. The number gd is the degeneracy of the neutral state divided by that of the positive state.
-/

open Real

namespace HoleCaptureAndEmissionByA

/-- The odds Fo/(1 − Fo) that a valence state holds an electron, divided by the equilibrium neutral-to-positive population ratio gd·exp(xf − xt) of the trap, equal exp(xt − xe)/gd. This is the ratio w_c/w_e required by detailed balance. -/
theorem coefficient_ratio_from_occupation_odds_and_trap_populations (xe xt xf gd Fo : ℝ) (hgd : 0 < gd) (hne : 1 - Fo ≠ 0)
    (eFo : Fo = 1 / (1 + exp (xe - xf))) :
    exp (xt - xe) / gd = Fo / (1 - Fo) / (gd * exp (xf - xt)) := by
  subst eFo
  simp only [Real.exp_add, Real.exp_sub, Real.exp_neg]
  field_simp
  ring

/-- If w_c/w_e is exp(xt − xe)/gd, the hole emission rate divided by the hole capture rate through a valence state is gd·exp(xf − xt), whatever the energy of that state. -/
theorem emission_to_capture_rate_ratio_eq (xe xt xf gd Fo : ℝ) (hgd : 0 < gd) (hne : (1 - Fo) * exp (xt - xe) / gd ≠ 0)
    (eFo : Fo = 1 / (1 + exp (xe - xf))) :
    Fo / ((1 - Fo) * exp (xt - xe) / gd) = gd * exp (xf - xt) := by
  subst eFo
  simp only [Real.exp_add, Real.exp_sub, Real.exp_neg]
  field_simp
  ring

end HoleCaptureAndEmissionByA
